import Mathlib

/-!
# Reciprocal loading law for the etching of germanium by chlorine atoms

Chlorine atoms (mean speed vs) are generated at rate Gs in a well-mixed chamber of volume Vs, pumped at speed Ss, and lost with constant probabilities per impact: gws on quartz area Aws, gs on germanium area As. Each atom lost on germanium removes Ys germanium atoms. K0s is the background (pump plus wall) loss coefficient, ns the steady density, Rs the etch rate per area, Asts = 4·K0s/(gs·vs) the crossover area, xx = As/Asts the load, and ww the wall-to-pump loss ratio. Ts is temperature, scaled so that vs = √Ts.

For pulses, rise is the density at time ts after switch-on and Ks the total loss coefficient. In a slab with finite mixing, Hs is its height, zs the distance above the floor, Ds the diffusivity, Bs the relative density depletion at the ceiling, and Ks the background loss coefficient only.
-/

open Real

namespace ReciprocalLoadingLawForTheEtching

/-- At zero germanium area, the steady etch rate is Ys·gs·vs·Gs/(4·K0s). -/
theorem unloaded_etch_rate (Gs Ss vs gs gws Aws Ys K0s : ℝ) (hGs : 0 < Gs) (hSs : 0 < Ss) (hvs : 0 < vs)
    (hgs : 0 < gs) (hgws : 0 < gws) (hAws : 0 < Aws) (hYs : 0 < Ys)
    (hne : Ss + gws * vs * Aws / 4 + gs * vs * 0 / 4 ≠ 0)
    (eK0s : K0s = Ss + gws * vs * Aws / 4) :
    Ys * gs * (Gs / (Ss + gws * vs * Aws / 4 + gs * vs * 0 / 4)) * vs / 4 = Ys * gs * vs * Gs / (4 * K0s) := by
  subst eK0s
  field_simp
  ring

/-- The slope of the inverse etch rate with respect to germanium area, divided by the inverse rate at zero area, equals 1/Asts at every positive area. -/
theorem inverse_rate_slope_over_intercept (Gs Ss vs gs gws As Aws Ys K0s Asts : ℝ) (hGs : 0 < Gs) (hSs : 0 < Ss) (hvs : 0 < vs)
    (hgs : 0 < gs) (hgws : 0 < gws) (hAs : 0 < As) (hAws : 0 < Aws) (hYs : 0 < Ys)
    (hne : 1 / (Ys * gs * (Gs / (Ss + gws * vs * Aws / 4 + gs * vs * 0 / 4)) * vs / 4) ≠ 0)
    (hne1 : Ys * gs * (Gs / (Ss + gws * vs * Aws / 4 + gs * vs * 0 / 4)) * vs / 4 ≠ 0)
    (hne2 : Ss + gws * vs * Aws / 4 + gs * vs * 0 / 4 ≠ 0)
    (eK0s : K0s = Ss + gws * vs * Aws / 4) (eAsts : Asts = 4 * K0s / (gs * vs)) :
    deriv (fun As ↦ 1 / (Ys * gs * (Gs / (Ss + gws * vs * Aws / 4 + gs * vs * As / 4)) * vs / 4)) As / (1 / (Ys * gs * (Gs / (Ss + gws * vs * Aws / 4 + gs * vs * 0 / 4)) * vs / 4)) = 1 / Asts := by
  subst eAsts eK0s
  have hder : HasDerivAt (fun As ↦ 1 / (Ys * gs * (Gs / (Ss + gws * vs * Aws / 4 + gs * vs * As / 4)) * vs / 4)) _ As :=
    (hasDerivAt_const _ 1).fun_div (((((hasDerivAt_const _ Gs).fun_div ((((hasDerivAt_id' _).const_mul (gs * vs)).div_const 4).const_add (Ss + gws * vs * Aws / 4)) (by positivity)).const_mul (Ys * gs)).mul_const vs).div_const 4) (by positivity)
  rw [hder.deriv]
  field_simp
  ring

/-- The dimensionless steady density ns·Ss/Gs equals 1/((1 + ww)(1 + xx)). -/
theorem dimensionless_steady_density (Gs Ss vs gs gws As Aws K0s ns ww Asts xx : ℝ) (hGs : 0 < Gs) (hSs : 0 < Ss)
    (hvs : 0 < vs) (hgs : 0 < gs) (hgws : 0 < gws) (hAs : 0 < As) (hAws : 0 < Aws)
    (eK0s : K0s = Ss + gws * vs * Aws / 4) (ens : ns = Gs / (K0s + gs * vs * As / 4))
    (eww : ww = gws * vs * Aws / (4 * Ss)) (eAsts : Asts = 4 * K0s / (gs * vs))
    (exx : xx = As / Asts) :
    ns * Ss / Gs = 1 / ((1 + ww) * (1 + xx)) := by
  subst exx eAsts eww ens eK0s
  field_simp

/-- The logarithmic derivative of the etch rate with respect to the germanium area, ∂ln Rs/∂ln As, is −xx/(1 + xx). -/
theorem rate_sensitivity_to_germanium_area (Gs Ss vs gs gws As Aws Ys K0s ns Rs Asts xx : ℝ) (hGs : 0 < Gs) (hSs : 0 < Ss)
    (hvs : 0 < vs) (hgs : 0 < gs) (hgws : 0 < gws) (hAs : 0 < As) (hAws : 0 < Aws)
    (hYs : 0 < Ys) (eK0s : K0s = Ss + gws * vs * Aws / 4)
    (ens : ns = Gs / (K0s + gs * vs * As / 4)) (eRs : Rs = Ys * gs * ns * vs / 4)
    (eAsts : Asts = 4 * K0s / (gs * vs)) (exx : xx = As / Asts) :
    As * deriv (fun As ↦ Ys * gs * (Gs / (Ss + gws * vs * Aws / 4 + gs * vs * As / 4)) * vs / 4) As / Rs = (-xx) / (1 + xx) := by
  subst exx eAsts eRs ens eK0s
  have hder : HasDerivAt (fun As ↦ Ys * gs * (Gs / (Ss + gws * vs * Aws / 4 + gs * vs * As / 4)) * vs / 4) _ As :=
    ((((hasDerivAt_const _ Gs).fun_div ((((hasDerivAt_id' _).const_mul (gs * vs)).div_const 4).const_add (Ss + gws * vs * Aws / 4)) (by positivity)).const_mul (Ys * gs)).mul_const vs).div_const 4
  rw [hder.deriv]
  field_simp
  ring

/-- The logarithmic derivative of the etch rate with respect to the loss probability on germanium, ∂ln Rs/∂ln gs, is 1/(1 + xx). -/
theorem rate_sensitivity_to_germanium_loss_probability (Gs Ss vs gs gws As Aws Ys K0s ns Rs Asts xx : ℝ) (hGs : 0 < Gs) (hSs : 0 < Ss)
    (hvs : 0 < vs) (hgs : 0 < gs) (hgws : 0 < gws) (hAs : 0 < As) (hAws : 0 < Aws)
    (hYs : 0 < Ys) (eK0s : K0s = Ss + gws * vs * Aws / 4)
    (ens : ns = Gs / (K0s + gs * vs * As / 4)) (eRs : Rs = Ys * gs * ns * vs / 4)
    (eAsts : Asts = 4 * K0s / (gs * vs)) (exx : xx = As / Asts) :
    gs * deriv (fun gs ↦ Ys * gs * (Gs / (Ss + gws * vs * Aws / 4 + gs * vs * As / 4)) * vs / 4) gs / Rs = 1 / (1 + xx) := by
  subst exx eAsts eRs ens eK0s
  have hder : HasDerivAt (fun gs ↦ Ys * gs * (Gs / (Ss + gws * vs * Aws / 4 + gs * vs * As / 4)) * vs / 4) _ gs :=
    ((((hasDerivAt_id' _).const_mul Ys).fun_mul ((hasDerivAt_const _ Gs).fun_div (((((hasDerivAt_id' _).mul_const vs).mul_const As).div_const 4).const_add (Ss + gws * vs * Aws / 4)) (by positivity))).mul_const vs).div_const 4
  rw [hder.deriv]
  field_simp
  ring

/-- The crossover area equals its pump-only value 4·Ss/(gs·vs) times 1 + ww. -/
theorem crossover_area_pump_form (Ss vs gs gws Aws K0s Asts ww : ℝ) (hSs : 0 < Ss) (hvs : 0 < vs) (hgs : 0 < gs)
    (hgws : 0 < gws) (hAws : 0 < Aws) (eK0s : K0s = Ss + gws * vs * Aws / 4)
    (eAsts : Asts = 4 * K0s / (gs * vs)) (eww : ww = gws * vs * Aws / (4 * Ss)) :
    Asts = 4 * Ss * (1 + ww) / (gs * vs) := by
  subst eww eAsts eK0s
  field_simp

/-- The crossover area equals its wall-only value gws·Aws/gs times 1 + 1/ww. -/
theorem crossover_area_wall_form (Ss vs gs gws Aws K0s Asts ww : ℝ) (hSs : 0 < Ss) (hvs : 0 < vs) (hgs : 0 < gs)
    (hgws : 0 < gws) (hAws : 0 < Aws) (eK0s : K0s = Ss + gws * vs * Aws / 4)
    (eAsts : Asts = 4 * K0s / (gs * vs)) (eww : ww = gws * vs * Aws / (4 * Ss)) :
    Asts = gws * Aws * (1 + 1 / ww) / gs := by
  subst eww eAsts eK0s
  field_simp
  ring

/-- With mean speed √Ts and fixed pumping speed and loss probabilities, the logarithmic derivative of the crossover area with respect to temperature is −1/(2(1 + ww)), where ww = gws·√Ts·Aws/(4·Ss). -/
theorem crossover_area_sensitivity_to_temperature (Ss gs gws Aws Ts : ℝ) (hSs : 0 < Ss) (hgs : 0 < gs) (hgws : 0 < gws) (hAws : 0 < Aws)
    (hTs : 0 < Ts) :
    Ts * deriv (fun Ts ↦ 4 * (Ss + gws * √Ts * Aws / 4) / (gs * √Ts)) Ts / (4 * (Ss + gws * √Ts * Aws / 4) / (gs * √Ts)) = (-1) / (2 * (1 + gws * √Ts * Aws / (4 * Ss))) := by
  have hder : HasDerivAt (fun Ts ↦ 4 * (Ss + gws * √Ts * Aws / 4) / (gs * √Ts)) _ Ts :=
    (((((((hasDerivAt_id' _).sqrt (by positivity)).const_mul gws).mul_const Aws).div_const 4).const_add Ss).const_mul 4).fun_div (((hasDerivAt_id' _).sqrt (by positivity)).const_mul gs) (by positivity)
  rw [hder.deriv]
  field_simp
  rw [Real.sq_sqrt (by positivity)]
  ring

/-- The logarithmic derivative of the etch rate with respect to the loss probability on quartz, ∂ln Rs/∂ln gws, is −ww/((1 + ww)(1 + xx)). -/
theorem rate_sensitivity_to_wall_loss_probability (Gs Ss vs gs gws As Aws Ys K0s ns Rs ww Asts xx : ℝ) (hGs : 0 < Gs) (hSs : 0 < Ss)
    (hvs : 0 < vs) (hgs : 0 < gs) (hgws : 0 < gws) (hAs : 0 < As) (hAws : 0 < Aws)
    (hYs : 0 < Ys) (eK0s : K0s = Ss + gws * vs * Aws / 4)
    (ens : ns = Gs / (K0s + gs * vs * As / 4)) (eRs : Rs = Ys * gs * ns * vs / 4)
    (eww : ww = gws * vs * Aws / (4 * Ss)) (eAsts : Asts = 4 * K0s / (gs * vs))
    (exx : xx = As / Asts) :
    gws * deriv (fun gws ↦ Ys * gs * (Gs / (Ss + gws * vs * Aws / 4 + gs * vs * As / 4)) * vs / 4) gws / Rs = (-ww) / ((1 + ww) * (1 + xx)) := by
  subst exx eAsts eww eRs ens eK0s
  have hder : HasDerivAt (fun gws ↦ Ys * gs * (Gs / (Ss + gws * vs * Aws / 4 + gs * vs * As / 4)) * vs / 4) _ gws :=
    ((((hasDerivAt_const _ Gs).fun_div ((((((hasDerivAt_id' _).mul_const vs).mul_const Aws).div_const 4).const_add Ss).add_const (gs * vs * As / 4)) (by positivity)).const_mul (Ys * gs)).mul_const vs).div_const 4
  rw [hder.deriv]
  field_simp
  ring

/-- The rising density (Gs/Ks)(1 − exp(−ts·Ks/Vs)) satisfies the atom balance: the volume times its time derivative equals the generation Gs minus the loss Ks·rise. -/
theorem density_rise_satisfies_atom_balance (ts Gs Vs Ks rise : ℝ) (hts : 0 < ts) (hGs : 0 < Gs) (hVs : 0 < Vs) (hKs : 0 < Ks)
    (erise : rise = Gs / Ks * (1 - exp ((-ts) * Ks / Vs))) :
    Vs * deriv (fun ts ↦ Gs / Ks * (1 - exp ((-ts) * Ks / Vs))) ts = Gs - Ks * rise := by
  subst erise
  have hder : HasDerivAt (fun ts ↦ Gs / Ks * (1 - exp ((-ts) * Ks / Vs))) _ ts :=
    ((((hasDerivAt_id' _).fun_neg.mul_const Ks).div_const Vs).exp.const_sub 1).const_mul (Gs / Ks)
  rw [hder.deriv]
  field_simp
  ring

/-- The slab density profile (Gs/Ks)(1 − Bs·cosh(φ(Hs − zs)/Hs)), with φ = √(Ks·Hs²/(Ds·Vs)), has zero derivative with respect to zs at the ceiling zs = Hs. -/
theorem slab_density_gradient_vanishes_at_ceiling (Bs Gs Vs Ds Hs Ks : ℝ) (hBs : 0 < Bs) (hGs : 0 < Gs) (hVs : 0 < Vs) (hDs : 0 < Ds)
    (hHs : 0 < Hs) (hKs : 0 < Ks) :
    1 + deriv (fun zs ↦ Gs / Ks * (1 - Bs * cosh (√(Ks * Hs ^ 2 / (Ds * Vs)) * (Hs - zs) / Hs))) Hs = 1 := by
  have hder : HasDerivAt (fun zs ↦ Gs / Ks * (1 - Bs * cosh (√(Ks * Hs ^ 2 / (Ds * Vs)) * (Hs - zs) / Hs))) _ Hs :=
    ((((((hasDerivAt_id' _).const_sub Hs).const_mul (√(Ks * Hs ^ 2 / (Ds * Vs)))).div_const Hs).cosh.const_mul Bs).const_sub 1).const_mul (Gs / Ks)
  rw [hder.deriv]
  norm_num

end ReciprocalLoadingLawForTheEtching
